import Mathlib

/-!
# Algebraic steps from a Padé form to the Vosko–Wilk–Nusair correlation energy

The Vosko–Wilk–Nusair correlation energy per electron ε of the uniform electron gas follows from a Padé form in x = √rₛ, where rₛ is the density parameter. Let A > 0 be the high-density limit of rₛ·dε/drₛ. The premise is that gs = (rₛ/A)·dε/drₛ equals (1 + b1s·x)/Ds, with Ds = 1 + b1s·x + b2s·x² + b3s·x³. This cubic is assumed to have one negative real root ps = −s and two complex roots (−bs ± i·qs)/2, with s, bs and qs positive. The complex pair are the roots of Xs = x² + bs·x + cs, where cs = (bs² + qs²)/4. Xps is this quadratic evaluated at ps. Finally, ks = cs − bs·ps is the coefficient of x⁻² in the low-density (large-x) expansion of gs.
-/

open Real

namespace AlgebraicStepsFromAPadForm

/-- Completing the square in the quadratic factor gives 4·Xs = (2x + bs)² + qs². -/
theorem quadratic_factor_completed_square (x bs qs cs Xs : ℝ) (hx : 0 < x) (hbs : 0 < bs) (hqs : 0 < qs)
    (ecs : cs = (bs ^ 2 + qs ^ 2) / 4) (eXs : Xs = x ^ 2 + bs * x + cs) :
    4 * Xs = (2 * x + bs) ^ 2 + qs ^ 2 := by
  subst eXs ecs
  ring

/-- With b1s = (bs·ps − cs)/(cs·ps), b2s = (ps − bs)/(cs·ps) and b3s = −1/(cs·ps), the product (x − ps)·Xs equals −cs·ps times the Padé denominator Ds. -/
theorem pade_denominator_factorization (x bs qs s cs ps b1s b2s b3s Ds Xs : ℝ) (hx : 0 < x) (hbs : 0 < bs) (hqs : 0 < qs)
    (hs : 0 < s) (hne : cs * ps ≠ 0) (ecs : cs = (bs ^ 2 + qs ^ 2) / 4) (eps : ps = -s)
    (eb1s : b1s = (bs * ps - cs) / (cs * ps)) (eb2s : b2s = (ps - bs) / (cs * ps))
    (eb3s : b3s = (-1) / (cs * ps)) (eDs : Ds = 1 + b1s * x + b2s * x ^ 2 + b3s * x ^ 3)
    (eXs : Xs = x ^ 2 + bs * x + cs) :
    (x - ps) * Xs = (-cs) * ps * Ds := by
  subst eXs eDs eb3s eb2s eb1s eps ecs
  field_simp
  ring

/-- With the Padé coefficients expressed through ps, bs and cs, the ratio gs = (1 + b1s·x)/Ds equals [cs·(x − ps) − bs·ps·x]/[(x − ps)·Xs]. -/
theorem pade_form_in_root_parameters (x bs qs s cs Xs ps b1s b2s b3s Ds gs : ℝ) (hx : 0 < x) (hbs : 0 < bs) (hqs : 0 < qs)
    (hs : 0 < s) (hne : cs * ps ≠ 0) (hne1 : Ds ≠ 0) (hne2 : (x - ps) * Xs ≠ 0)
    (ecs : cs = (bs ^ 2 + qs ^ 2) / 4) (eXs : Xs = x ^ 2 + bs * x + cs) (eps : ps = -s)
    (eb1s : b1s = (bs * ps - cs) / (cs * ps)) (eb2s : b2s = (ps - bs) / (cs * ps))
    (eb3s : b3s = (-1) / (cs * ps)) (eDs : Ds = 1 + b1s * x + b2s * x ^ 2 + b3s * x ^ 3)
    (egs : gs = (1 + b1s * x) / Ds) :
    gs = (cs * (x - ps) - bs * ps * x) / ((x - ps) * Xs) := by
  subst egs eDs eb3s eb2s eb1s eps eXs ecs
  grind

/-- For the negative root ps, the fraction 2·Xps/[(x − ps)·Xs] splits into 2/(x − ps) − (2x + bs)/Xs − (bs + 2·ps)/Xs. -/
theorem partial_fraction_decomposition (x bs qs s cs ps Xps Xs : ℝ) (hx : 0 < x) (hbs : 0 < bs) (hqs : 0 < qs) (hs : 0 < s)
    (hne : (x - ps) * Xs ≠ 0) (hne1 : x - ps ≠ 0) (ecs : cs = (bs ^ 2 + qs ^ 2) / 4)
    (eps : ps = -s) (eXps : Xps = ps ^ 2 + bs * ps + cs) (eXs : Xs = x ^ 2 + bs * x + cs) :
    2 * Xps / ((x - ps) * Xs) = 2 / (x - ps) - (2 * x + bs) / Xs - (bs + 2 * ps) / Xs := by
  subst eXs eXps eps ecs
  field_simp
  ring

/-- For x > 0, the derivative of arctan[qs/(2x + bs)] with respect to x is −qs/(2·Xs). -/
theorem derivative_of_arctan_term (x bs qs cs Xs : ℝ) (hx : 0 < x) (hbs : 0 < bs) (hqs : 0 < qs)
    (ecs : cs = (bs ^ 2 + qs ^ 2) / 4) (eXs : Xs = x ^ 2 + bs * x + cs) :
    deriv (fun x ↦ arctan (qs / (2 * x + bs))) x = (-qs) / (2 * Xs) := by
  subst eXs ecs
  have hder : HasDerivAt (fun x ↦ arctan (qs / (2 * x + bs))) _ x :=
    ((hasDerivAt_const _ qs).fun_div (((hasDerivAt_id' _).const_mul 2).add_const bs) (by positivity)).arctan
  rw [hder.deriv]
  field_simp
  ring

/-- The expression −cs·ps − ks·(bs − ps), which arises as the coefficient of x⁻³ in the low-density expansion of gs, equals −bs·(ks + ps²). -/
theorem low_density_cubic_coefficient_simplification (bs qs s cs ps ks : ℝ) (hbs : 0 < bs) (hqs : 0 < qs) (hs : 0 < s)
    (ecs : cs = (bs ^ 2 + qs ^ 2) / 4) (eps : ps = -s) (eks : ks = cs - bs * ps) :
    (-cs) * ps - ks * (bs - ps) = (-bs) * (ks + ps ^ 2) := by
  subst eks eps ecs
  ring

/-- The numerator cs·(x − ps) − bs·ps·x of gs, written in the root parameters, takes the value −bs·ps² at the real root x = ps of the denominator. -/
theorem numerator_at_real_root (bs qs s ps : ℝ) (hbs : 0 < bs) (hqs : 0 < qs) (hs : 0 < s) (eps : ps = -s) :
    (bs ^ 2 + qs ^ 2) / 4 * (ps - (-s)) - bs * (-s) * ps = (-bs) * ps ^ 2 := by
  subst eps
  ring

end AlgebraicStepsFromAPadForm
